import Mathlib

/-!
# Reflection from a layered stack at normal incidence: interface rule and admittances

Light falls at normal incidence from a transparent ambient onto a film on an isotropic spacer and substrate. Media are linear and non-magnetic. The admittance Y (tangential magnetic field times vacuum impedance, over tangential electric field) is continuous at interfaces. In a medium of index n, Y = n(1 − ρ)/(1 + ρ), where ρ is the ratio of returning to inward electric field.

All variables here are real. na and nb are the refractive indices above and below an interface, fs = (na − nb)/(na + nb) is its Fresnel coefficient, and rs and rho are ρ just above and just below it. For a spacer (na) on a substrate (nb), ρ at the spacer's top is −fs for an odd number of quarter waves and fs for an even number. m0 is the ambient index, yb the admittance of the stack without film, and rbare its amplitude reflection coefficient.
-/

open Real

namespace ReflectionFromALayeredStackAt

/-- For positive na, nb and rho, and nonzero denominators, the ratio rs = (fs + rho)/(1 + fs·rho) makes the admittance just above the interface equal to the admittance just below it. -/
theorem interface_rule_gives_continuous_admittance (na nb rho fs rs : ℝ) (hna : 0 < na) (hnb : 0 < nb) (hrho : 0 < rho)
    (hne : 1 + fs * rho ≠ 0) (hne1 : 1 + rs ≠ 0) (efs : fs = (na - nb) / (na + nb))
    (ers : rs = (fs + rho) / (1 + fs * rho)) :
    na * (1 - rs) / (1 + rs) = nb * (1 - rho) / (1 + rho) := by
  subst ers efs
  grind

/-- For positive m0 and yb, the derivative of the reflection coefficient (m0 − Y)/(m0 + Y) with respect to the admittance Y, taken at Y = yb, is −(1 + rbare)²/(2·m0). -/
theorem slope_of_reflection_coefficient_in_admittance (m0 yb rbare : ℝ) (hm0 : 0 < m0) (hyb : 0 < yb) (erbare : rbare = (m0 - yb) / (m0 + yb)) :
    deriv (fun yb ↦ (m0 - yb) / (m0 + yb)) yb = (-(1 + rbare) ^ 2) / (2 * m0) := by
  subst erbare
  have hder : HasDerivAt (fun yb ↦ (m0 - yb) / (m0 + yb)) _ yb :=
    ((hasDerivAt_id' _).const_sub m0).fun_div ((hasDerivAt_id' _).const_add m0) (by positivity)
  rw [hder.deriv]
  field_simp
  ring

/-- For positive spacer index na and substrate index nb, the admittance na(1 + fs)/(1 − fs) at the top of a spacer an odd number of quarter waves thick equals na²/nb. -/
theorem odd_quarter_wave_spacer_admittance (na nb fs : ℝ) (hna : 0 < na) (hnb : 0 < nb) (hne : 1 - fs ≠ 0)
    (efs : fs = (na - nb) / (na + nb)) :
    na * (1 + fs) / (1 - fs) = na ^ 2 / nb := by
  subst efs
  grind

/-- For positive spacer index na and substrate index nb, the admittance na(1 − fs)/(1 + fs) at the top of a spacer an even number of quarter waves thick equals the substrate index nb. -/
theorem even_quarter_wave_spacer_admittance (na nb fs : ℝ) (hna : 0 < na) (hnb : 0 < nb) (hne : 1 + fs ≠ 0)
    (efs : fs = (na - nb) / (na + nb)) :
    na * (1 - fs) / (1 + fs) = nb := by
  subst efs
  grind

end ReflectionFromALayeredStackAt
